import Mathlib

/-!
# Sensitivity of the inferred barrier velocity in oxide tunnelling

An electron in the lowest level of a triangular semiconductor well with uniform field F escapes through a rectangular oxide barrier of thickness t into a gate. For a thick barrier and a nearly hard wall, its escape rate is PP·exp(−2κt), with PP = G·vv/(vv² + u²) and G = 8qF/m_z. Here κ is the decay constant of the wave function in the oxide, u = ħκ/m_ox is the barrier velocity, q is the elementary charge, and m_z and m_ox are the effective masses in the semiconductor and the oxide. vv is the electron's velocity in the gate, and uT is u². dd is ln D, where D is the spacing of the two lowest levels in a fixed energy unit. Since F grows as D^(3/2), G = KK·exp(3dd/2) with KK constant. Solving for u² gives the premise for uT, and half the logarithm of this expression is ln u.
-/

open Real

namespace SensitivityOfTheInferredBarrierVelocity

/-- At fixed gate velocity and level spacing, the logarithmic derivative of the barrier velocity u with respect to the rate prefactor is −(1 + vv²/u²)/2. -/
theorem barrier_velocity_sensitivity_to_rate_prefactor (vv KK PP dd uT : ℝ) (hvv : 0 < vv) (hKK : 0 < KK) (hPP : 0 < PP) (hdd : 0 < dd)
    (hne : uT ≠ 0) (euT : uT = vv * (KK * exp (3 * dd / 2) / PP - vv)) :
    PP * deriv (fun PP ↦ log (vv * (KK * exp (3 * dd / 2) / PP - vv)) / 2) PP = (-(1 + vv ^ 2 / uT)) / 2 := by
  subst euT
  have hder : HasDerivAt (fun PP ↦ log (vv * (KK * exp (3 * dd / 2) / PP - vv)) / 2) _ PP :=
    (((((hasDerivAt_const _ (KK * exp (3 * dd / 2))).fun_div (hasDerivAt_id' _) (by positivity)).sub_const vv).const_mul vv).log (by positivity)).div_const 2
  rw [hder.deriv]
  grind

/-- At fixed gate velocity and rate prefactor, the derivative of ln u with respect to the logarithm of the level spacing is 3(1 + vv²/u²)/4. -/
theorem barrier_velocity_sensitivity_to_level_spacing (vv KK PP dd uT : ℝ) (hvv : 0 < vv) (hKK : 0 < KK) (hPP : 0 < PP) (hdd : 0 < dd)
    (hne : uT ≠ 0) (euT : uT = vv * (KK * exp (3 * dd / 2) / PP - vv)) :
    deriv (fun dd ↦ log (vv * (KK * exp (3 * dd / 2) / PP - vv)) / 2) dd = 3 * (1 + vv ^ 2 / uT) / 4 := by
  subst euT
  have hder : HasDerivAt (fun dd ↦ log (vv * (KK * exp (3 * dd / 2) / PP - vv)) / 2) _ dd :=
    ((((((((hasDerivAt_id' _).const_mul 3).div_const 2).exp.const_mul KK).div_const PP).sub_const vv).const_mul vv).log (by positivity)).div_const 2
  rw [hder.deriv]
  grind

/-- At fixed rate prefactor and level spacing, the logarithmic derivative of the barrier velocity u with respect to the gate velocity is (1 − vv²/u²)/2. -/
theorem barrier_velocity_sensitivity_to_gate_velocity (vv KK PP dd uT : ℝ) (hvv : 0 < vv) (hKK : 0 < KK) (hPP : 0 < PP) (hdd : 0 < dd)
    (hne : uT ≠ 0) (euT : uT = vv * (KK * exp (3 * dd / 2) / PP - vv)) :
    vv * deriv (fun vv ↦ log (vv * (KK * exp (3 * dd / 2) / PP - vv)) / 2) vv = (1 - vv ^ 2 / uT) / 2 := by
  subst euT
  have hder : HasDerivAt (fun vv ↦ log (vv * (KK * exp (3 * dd / 2) / PP - vv)) / 2) _ vv :=
    (((hasDerivAt_id' _).fun_mul ((hasDerivAt_id' _).const_sub (KK * exp (3 * dd / 2) / PP))).log (by positivity)).div_const 2
  rw [hder.deriv]
  grind

end SensitivityOfTheInferredBarrierVelocity
